import Mathlib

/-!
# Fringing field and capacitance of a gate sidewall

A gate sidewall stands at right angles to the plane of a source or drain surface. Both are perfect conductors, and the spacer between them has the uniform absolute permittivity ep and no space charge. The sidewall has height hh and starts at height t above that plane, where t is the thickness of the gate dielectric. In the cross-section, x is the distance from the plane of the sidewall and y the height above the source or drain. U is the potential just outside the gate relative to that just outside the source or drain.

For quarter-circle field lines, the potential is U·(1 − (2/π)·arctan(x/y)), and the fringing capacitance of one sidewall per unit gate width is (2·ep/π)·ln(1 + hh/t). For elliptical field lines, the dimensionless coordinates u and v are used, with x = t·sinh u·cos v and y = t·cosh u·sin v.
-/

open Real

namespace FringingFieldAndCapacitanceOfA

/-- For the potential with quarter-circle field lines, the squared magnitude of the electric field is 4U²/(π²(x² + y²)). -/
theorem field_strength_sq_of_quarter_circle_potential (x y U : ℝ) (hx : 0 < x) (hy : 0 < y) (hU : 0 < U) :
    (deriv (fun x ↦ U * (1 - 2 / π * arctan (x / y))) x) ^ 2 + (deriv (fun y ↦ U * (1 - 2 / π * arctan (x / y))) y) ^ 2 = 4 * U ^ 2 / (π ^ 2 * (x ^ 2 + y ^ 2)) := by
  have hder1 : HasDerivAt (fun x ↦ U * (1 - 2 / π * arctan (x / y))) _ x :=
    ((((hasDerivAt_id' _).div_const y).arctan.const_mul (2 / π)).const_sub 1).const_mul U
  have hder2 : HasDerivAt (fun y ↦ U * (1 - 2 / π * arctan (x / y))) _ y :=
    ((((hasDerivAt_const _ x).fun_div (hasDerivAt_id' _) (by positivity)).arctan.const_mul (2 / π)).const_sub 1).const_mul U
  rw [hder1.deriv, hder2.deriv]
  field_simp
  ring

/-- The derivative of the fringing capacitance with respect to the sidewall height hh is 2·ep/(π(t + hh)). -/
theorem deriv_fringing_capacitance_wrt_sidewall_height (ep t hh : ℝ) (hep : 0 < ep) (ht : 0 < t) (hhh : 0 < hh) :
    deriv (fun hh ↦ 2 * ep / π * log (1 + hh / t)) hh = 2 * ep / (π * (t + hh)) := by
  have hder : HasDerivAt (fun hh ↦ 2 * ep / π * log (1 + hh / t)) _ hh :=
    ((((hasDerivAt_id' _).div_const t).const_add 1).log (by positivity)).const_mul (2 * ep / π)
  rw [hder.deriv]
  field_simp

/-- The derivative of the fringing capacitance with respect to the dielectric thickness t is −2·ep·hh/(π·t·(t + hh)). -/
theorem deriv_fringing_capacitance_wrt_dielectric_thickness (ep t hh : ℝ) (hep : 0 < ep) (ht : 0 < t) (hhh : 0 < hh) :
    deriv (fun t ↦ 2 * ep / π * log (1 + hh / t)) t = (-2) * ep * hh / (π * t * (t + hh)) := by
  have hder : HasDerivAt (fun t ↦ 2 * ep / π * log (1 + hh / t)) _ t :=
    ((((hasDerivAt_const _ hh).fun_div (hasDerivAt_id' _) (by positivity)).const_add 1).log (by positivity)).const_mul (2 * ep / π)
  rw [hder.deriv]
  field_simp
  ring

/-- The elliptical coordinates satisfy the first Cauchy–Riemann equation, ∂x/∂u = ∂y/∂v. -/
theorem elliptic_coordinates_cauchy_riemann_first (t u v : ℝ) (ht : 0 < t) (hu : 0 < u) (hv : 0 < v) :
    deriv (fun u ↦ t * sinh u * cos v) u = deriv (fun v ↦ t * cosh u * sin v) v := by
  have hder1 : HasDerivAt (fun u ↦ t * sinh u * cos v) _ u :=
    ((hasDerivAt_id' _).sinh.const_mul t).mul_const (cos v)
  have hder2 : HasDerivAt (fun v ↦ t * cosh u * sin v) _ v :=
    (hasDerivAt_id' _).sin.const_mul (t * cosh u)
  rw [hder1.deriv, hder2.deriv]
  ring

/-- The elliptical coordinates satisfy the second Cauchy–Riemann equation, ∂x/∂v = −∂y/∂u. -/
theorem elliptic_coordinates_cauchy_riemann_second (t u v : ℝ) (ht : 0 < t) (hu : 0 < u) (hv : 0 < v) :
    deriv (fun v ↦ t * sinh u * cos v) v = -deriv (fun u ↦ t * cosh u * sin v) u := by
  have hder1 : HasDerivAt (fun v ↦ t * sinh u * cos v) _ v :=
    (hasDerivAt_id' _).cos.const_mul (t * sinh u)
  have hder2 : HasDerivAt (fun u ↦ t * cosh u * sin v) _ u :=
    ((hasDerivAt_id' _).cosh.const_mul t).mul_const (sin v)
  rw [hder1.deriv, hder2.deriv]
  ring

end FringingFieldAndCapacitanceOfA
